import Mathlib

/-!
# Pole splitting and the zero of a Miller-compensated amplifier

A two-stage amplifier is modelled as a linear small-signal circuit. Its second transistor has transconductance g. The gate node has capacitance a and conductance p to ground; the drain node (the output) has capacitance b and conductance q. A Miller capacitance k in series with a resistance R joins the nodes. All values are positive, though R may be zero. Write Dl = ab+k(a+b) and A1 = pb+qa+k(g+p+q).

These circuit results are taken as given. For R = 0, the transfer function's denominator is Dl·s²+A1·s+pq, with s the complex frequency, and the faster (second) pole rate tends to gk/Dl as p and q vanish. For gR ≠ 1, the numerator vanishes at s = g/(k(1−gR)). In the last theorem, g is the design transconductance and y is the fraction of it that is lost.
-/

open Real

namespace PoleSplittingAndTheZeroOf

/-- For the plain Miller capacitor (R = 0), the discriminant A1² − 4pq·Dl of the transfer function's denominator equals the square (pb − qa + k(p − q))² plus three terms that are positive for positive element values. -/
theorem pole_discriminant_eq_sum_of_nonnegative_terms (g a b k p q A1 Dl : ℝ) (hg : 0 < g) (ha : 0 < a) (hb : 0 < b) (hk : 0 < k) (hp : 0 < p)
    (hq : 0 < q) (eA1 : A1 = p * b + q * a + k * (g + p + q))
    (eDl : Dl = a * b + k * (a + b)) :
    A1 ^ 2 - 4 * p * q * Dl = (p * b - q * a + k * (p - q)) ^ 2 + 4 * k ^ 2 * p * q + 2 * g * k * (p * b + q * a) + k ^ 2 * (g ^ 2 + 2 * g * (p + q)) := by
  subst eDl eA1
  ring

/-- The limiting second pole rate gk/Dl equals the conductance g·k/(a + k), the transconductance times the capacitive divider fraction, divided by the capacitance of b in parallel with the series pair a, k. -/
theorem limiting_second_pole_rate_eq_conductance_over_capacitance (g a b k Dl : ℝ) (hg : 0 < g) (ha : 0 < a) (hb : 0 < b) (hk : 0 < k)
    (eDl : Dl = a * b + k * (a + b)) :
    g * (k / (a + k)) / (b + a * k / (a + k)) = g * k / Dl := by
  subst eDl
  field_simp
  ring

/-- The derivative of the limiting second pole rate gk/(ab + k(a + b)) with respect to the Miller capacitance k is gab/Dl². -/
theorem deriv_limiting_second_pole_rate_wrt_miller_capacitance (g a b k Dl : ℝ) (hg : 0 < g) (ha : 0 < a) (hb : 0 < b) (hk : 0 < k)
    (eDl : Dl = a * b + k * (a + b)) :
    deriv (fun k ↦ g * k / (a * b + k * (a + b))) k = g * a * b / Dl ^ 2 := by
  subst eDl
  have hder : HasDerivAt (fun k ↦ g * k / (a * b + k * (a + b))) _ k :=
    ((hasDerivAt_id' _).const_mul g).fun_div (((hasDerivAt_id' _).mul_const (a + b)).const_add (a * b)) (by positivity)
  rw [hder.deriv]
  ring

/-- If the resistance stays at its design value R = 1/g while the transconductance falls to (1 − y)g with y > 0, the expression for the zero equals ((1 − y)/y)·g/k. -/
theorem zero_position_after_transconductance_loss (y g k : ℝ) (hy : 0 < y) (hg : 0 < g) (hk : 0 < k) (hne : k * (1 - (1 - y) * g / g) ≠ 0) :
    (1 - y) * g / (k * (1 - (1 - y) * g / g)) = (1 - y) / y * g / k := by
  grind

end PoleSplittingAndTheZeroOf
